import Mathlib

/-!
# Restarted planar oxidation: the growth rate and the factored thickness relation

A planar oxide grows at constant temperature, with fixed oxidant concentration cc at its outer surface, steady diffusion with one diffusivity Dd in old and new oxide, and a first-order interface reaction with rate constant kk. Nn oxidant molecules are consumed per unit oxide volume. At total thickness y, diffusion and reaction in series give the growth rate cc/(Nn(y/Dd + 1/kk)). The growth constants are A = 2·Dd/kk and B = 2·Dd·cc/Nn.

When oxidation restarts from an existing oxide of thickness y0, integrating the growth rate gives p² + a·p − (y0² + a·y0) = B·t. Here p is the total thickness at time t after the restart, and a is the length A. The theorems are the algebraic steps before and after this integration; all their variables are positive.
-/

open Real

namespace RestartedPlanarOxidationTheGrowthRate

/-- The growth rate for diffusion and interface reaction in series equals B/(2y + A), with A = 2·Dd/kk and B = 2·Dd·cc/Nn. -/
theorem series_growth_rate_eq_linear_parabolic_form (y Dd kk cc Nn : ℝ) (hy : 0 < y) (hDd : 0 < Dd) (hkk : 0 < kk) (hcc : 0 < cc)
    (hNn : 0 < Nn) :
    cc / (Nn * (y / Dd + 1 / kk)) = 2 * Dd * cc / Nn / (2 * y + 2 * Dd / kk) := by
  field_simp

/-- The change in (thickness)² + a·(thickness) from the restart thickness y0 to the total thickness p equals the newly grown thickness p − y0 times p + y0 + a. -/
theorem restart_thickness_expression_factors (y0 a p : ℝ) (hy0 : 0 < y0) (ha : 0 < a) (hp : 0 < p) :
    p ^ 2 + a * p - (y0 ^ 2 + a * y0) = (p - y0) * (p + y0 + a) := by
  ring

end RestartedPlanarOxidationTheGrowthRate
